import Mathlib

/-!
# Random discs covering a plane: derivatives of holes minus clusters, bare pieces minus clusters, and a small-floor approximation

Film nuclei form a Poisson process of density n over a whole plane, each covering a disc of radius r. Holes are bounded bare patches; clusters are bounded connected groups of discs. With x = πnr², the mean number of discs over a point, holes minus clusters number (x − 1)exp(−x) per nucleus. On a circular floor of radius b in this plane, the mean number of bare pieces minus clusters wholly inside is λ = exp(−πnr²)[1 + 2πnbr + πnb²(πnr² − 1)]. The floor is open if any point is bare. Put y = √(πnr²) and z = √(πnb²), so z² is the mean number of nuclei on the floor. A small floor with b < r is open with probability approximately exp(−(y − z)²). These expressions are taken as given.
-/

open Real

namespace RandomDiscsCoveringAPlaneDerivatives

/-- For x > 0, the number of holes minus clusters per nucleus, (x − 1)exp(−x), has derivative (2 − x)exp(−x) with respect to x, the mean number of discs over a point. -/
theorem deriv_holes_minus_clusters_per_nucleus (x : ℝ) (hx : 0 < x) :
    deriv (fun x ↦ (x - 1) * exp (-x)) x = (2 - x) * exp (-x) := by
  have hder : HasDerivAt (fun x ↦ (x - 1) * exp (-x)) _ x :=
    ((hasDerivAt_id' _).sub_const 1).fun_mul (hasDerivAt_id' _).fun_neg.exp
  rw [hder.deriv]
  ring

/-- At fixed positive disc radius r and floor radius b, the mean number λ of bare pieces minus clusters wholly inside the floor has derivative −π(b − r)² with respect to the nucleus density n at n = 0. -/
theorem deriv_bare_pieces_minus_clusters_at_zero_density (r b : ℝ) (hr : 0 < r) (hb : 0 < b) :
    deriv (fun n ↦ exp ((-π) * n * r ^ 2) * (1 + 2 * π * n * b * r + π * n * b ^ 2 * (π * n * r ^ 2 - 1))) 0 = (-π) * (b - r) ^ 2 := by
  have hder : HasDerivAt (fun n ↦ exp ((-π) * n * r ^ 2) * (1 + 2 * π * n * b * r + π * n * b ^ 2 * (π * n * r ^ 2 - 1))) _ 0 :=
    (((hasDerivAt_id' _).const_mul (-π)).mul_const (r ^ 2)).exp.fun_mul ((((((hasDerivAt_id' _).const_mul (2 * π)).mul_const b).mul_const r).const_add 1).fun_add ((((hasDerivAt_id' _).const_mul π).mul_const (b ^ 2)).fun_mul ((((hasDerivAt_id' _).const_mul π).mul_const (r ^ 2)).sub_const 1)))
  rw [hder.deriv]
  simp
  ring

/-- At fixed y > 0, the small-floor approximation exp(−(y − z)²) to the probability that the floor is open has derivative 2y exp(−y²) with respect to the scaled floor radius z at z = 0. -/
theorem deriv_small_floor_open_approximation_at_zero_size (y : ℝ) (hy : 0 < y) :
    deriv (fun z ↦ exp (-(y - z) ^ 2)) 0 = 2 * y * exp (-y ^ 2) := by
  have hder : HasDerivAt (fun z ↦ exp (-(y - z) ^ 2)) _ 0 :=
    (((hasDerivAt_id' _).const_sub y).fun_pow 2).fun_neg.exp
  rw [hder.deriv]
  ring

end RandomDiscsCoveringAPlaneDerivatives
